import Mathlib

/-!
# Crossover temperature between GaCl and GaCl₃ in hydrogen chloride

In an ideal gas mixture at temperature T, the two gallium chlorides are in equilibrium through GaCl + 2 HCl ⇌ GaCl₃ + H₂. The standard enthalpy ΔH and entropy ΔS of this reaction, per mole as written, are taken as independent of temperature and negative; hh = −ΔH and ss = −ΔS are their magnitudes. Rg is the molar gas constant. The gas composition enters through the dimensionless ratio q = p(HCl)² / (p(H₂) p°), where p° is the standard pressure. lnr is the natural logarithm of the pressure ratio p(GaCl₃)/p(GaCl), given by the equilibrium condition lnr = hh/(Rg T) − ss/Rg + ln q. Tc is the crossover temperature, at which both chlorides have the same partial pressure, given by Tc = hh/(ss − Rg ln q).
-/

open Real

namespace CrossoverTemperatureBetweenGaclAndGacl

/-- The logarithm of the pressure ratio of GaCl₃ to GaCl equals −hh/Rg times the difference between the reciprocal crossover temperature and the reciprocal gas temperature. -/
theorem log_chloride_ratio_eq_of_crossover_temperature (T hh ss Rg q Tc lnr : ℝ) (hT : 0 < T) (hhh : 0 < hh) (hss : 0 < ss) (hRg : 0 < Rg)
    (hq : 0 < q) (hne : ss - Rg * log q ≠ 0) (hne1 : Tc ≠ 0)
    (eTc : Tc = hh / (ss - Rg * log q)) (elnr : lnr = hh / (Rg * T) - ss / Rg + log q) :
    lnr = (-(hh / Rg)) * (1 / Tc - 1 / T) := by
  subst elnr eTc
  field_simp
  ring

/-- The derivative of the crossover temperature with respect to ln q, written as q times the derivative with respect to q, equals Rg Tc²/hh. -/
theorem crossover_temperature_deriv_log_q (hh ss Rg q Tc : ℝ) (hhh : 0 < hh) (hss : 0 < ss) (hRg : 0 < Rg) (hq : 0 < q)
    (hne : ss - Rg * log q ≠ 0) (eTc : Tc = hh / (ss - Rg * log q)) :
    q * deriv (fun q ↦ hh / (ss - Rg * log q)) q = Rg * Tc ^ 2 / hh := by
  subst eTc
  have hder : HasDerivAt (fun q ↦ hh / (ss - Rg * log q)) _ q :=
    (hasDerivAt_const _ hh).fun_div ((((hasDerivAt_id' _).log (by positivity)).const_mul Rg).const_sub ss) hne
  rw [hder.deriv]
  field_simp
  ring

end CrossoverTemperatureBetweenGaclAndGacl
